import Mathlib

/-!
# Irreversible poisoning of a fixed catalyst bed: concentration and site profiles

A gas with a trace of catalyst poison flows through a fixed bed in plug flow at constant superficial velocity u. One poison molecule irreversibly disables one catalytic site, at the rate k_p·c·n per bed volume, where c is the poison concentration in the gas and n the density of free sites per bed volume. The bed is fresh at first (n = n₀), and from t = 0 the inlet gas has the constant poison concentration c₀.

The theorems use dimensionless variables. x = k_p·n₀·z/u is the position, with z the distance from the inlet. q = k_p·c₀·(t − εz/u) is the time since the poison gas arrived at z, with ε the gas fraction of the bed volume. With den = e^q + e^x − 1, the profiles are av = e^q/den for c/c₀ and sv = e^x/den for n/n₀.
-/

open Real

namespace IrreversiblePoisoningOfAFixedCatalyst

/-- The derivative of the potential ln(e^q + e^x − 1) with respect to the position x, at fixed q, is the free-site fraction sv. -/
theorem deriv_potential_position_eq_free_site_fraction (x q den sv : ℝ) (hx : 0 < x) (hq : 0 < q) (hne : den ≠ 0)
    (eden : den = exp q + exp x - 1) (esv : sv = exp x / den) :
    deriv (fun x ↦ log (exp q + exp x - 1)) x = sv := by
  subst esv eden
  have hder : HasDerivAt (fun x ↦ log (exp q + exp x - 1)) _ x :=
    (((hasDerivAt_id' _).exp.const_add (exp q)).sub_const 1).log (by positivity)
  rw [hder.deriv]
  ring

/-- The derivative of the potential ln(e^q + e^x − 1) with respect to the time q, at fixed x, is the relative poison concentration av. -/
theorem deriv_potential_time_eq_poison_fraction (x q den av : ℝ) (hx : 0 < x) (hq : 0 < q) (hne : den ≠ 0)
    (eden : den = exp q + exp x - 1) (eav : av = exp q / den) :
    deriv (fun q ↦ log (exp q + exp x - 1)) q = av := by
  subst eav eden
  have hder : HasDerivAt (fun q ↦ log (exp q + exp x - 1)) _ q :=
    (((hasDerivAt_id' _).exp.add_const (exp x)).sub_const 1).log (by positivity)
  rw [hder.deriv]
  ring

/-- The poison profile e^q/(e^q + e^x − 1) satisfies the dimensionless poison balance: its derivative with respect to the position x, at fixed q, is −av·sv. -/
theorem poison_profile_satisfies_poison_balance (x q den av sv : ℝ) (hx : 0 < x) (hq : 0 < q) (hne : den ≠ 0)
    (hne1 : exp q + exp x - 1 ≠ 0) (eden : den = exp q + exp x - 1) (eav : av = exp q / den)
    (esv : sv = exp x / den) :
    deriv (fun x ↦ exp q / (exp q + exp x - 1)) x = (-av) * sv := by
  subst esv eav eden
  have hder : HasDerivAt (fun x ↦ exp q / (exp q + exp x - 1)) _ x :=
    (hasDerivAt_const _ (exp q)).fun_div (((hasDerivAt_id' _).exp.const_add (exp q)).sub_const 1) hne1
  rw [hder.deriv]
  field_simp
  ring

/-- The free-site profile e^x/(e^q + e^x − 1) satisfies the dimensionless site balance: its derivative with respect to the time q, at fixed x, is −av·sv. -/
theorem site_profile_satisfies_site_balance (x q den av sv : ℝ) (hx : 0 < x) (hq : 0 < q) (hne : den ≠ 0)
    (hne1 : exp q + exp x - 1 ≠ 0) (eden : den = exp q + exp x - 1) (eav : av = exp q / den)
    (esv : sv = exp x / den) :
    deriv (fun q ↦ exp x / (exp q + exp x - 1)) q = (-av) * sv := by
  subst esv eav eden
  have hder : HasDerivAt (fun q ↦ exp x / (exp q + exp x - 1)) _ q :=
    (hasDerivAt_const _ (exp x)).fun_div (((hasDerivAt_id' _).exp.add_const (exp x)).sub_const 1) hne1
  rw [hder.deriv]
  field_simp
  ring

/-- At the inlet, x = 0, the poison profile equals 1 for every q > 0, so the poison has its feed concentration c₀ there. -/
theorem poison_profile_at_inlet_eq_one (q : ℝ) (hq : 0 < q) (hne : exp q + exp 0 - 1 ≠ 0) :
    exp q / (exp q + exp 0 - 1) = 1 := by
  norm_num

/-- At the arrival of the poison gas, q = 0, the free-site profile equals 1 at every position x > 0, so all sites there are still free. -/
theorem site_profile_at_poison_arrival_eq_one (x : ℝ) (hx : 0 < x) (hne : exp 0 + exp x - 1 ≠ 0) :
    exp x / (exp 0 + exp x - 1) = 1 := by
  norm_num

end IrreversiblePoisoningOfAFixedCatalyst
